import Mathlib

/-!
# Elastic energy of a coherent InₓGa₁₋ₓP layer

An InₓGa₁₋ₓP layer shares the in-plane lattice of a thick, rigid (001) substrate, without misfit dislocations. Elasticity is linear and cubic, strains are small, and the top surface is free. The elastic constants C₁₁ and C₁₂ are c and b, and s is the in-plane strain, positive in tension. Zero normal stress gives the normal strain −2bs/c.

The fraction of group-III sites held by In is x, and p is its value at which the stress-free lattice parameter equals that of the substrate. The elastic energy per mole of formula units is N(x − p)². Here N = η²MVₘ, with η = d ln a/dx the constant relative change of the stress-free lattice parameter a with x, M = c + b − 2b²/c the biaxial modulus and Vₘ the molar volume. In a split layer, equal amounts of sublayers have compositions x + d and x − d.
-/

open Real

namespace ElasticEnergyOfACoherentIn

/-- With the normal strain −2bs/c, the elastic energy density of the layer equals the biaxial modulus c + b − 2b²/c times the square of the in-plane strain. -/
theorem elastic_energy_density_eq_biaxial_modulus_mul_strain_sq (c b s : ℝ) (hc : 0 < c) (hb : 0 < b) (hs : 0 < s) :
    c * (2 * s ^ 2 + ((-2) * b * s / c) ^ 2) / 2 + b * (s ^ 2 + 2 * s * ((-2) * b * s / c)) = (c + b - 2 * b ^ 2 / c) * s ^ 2 := by
  field_simp
  ring

/-- Splitting a uniform layer into equal amounts of compositions x + d and x − d raises the elastic energy per mole by N d². -/
theorem elastic_energy_change_of_composition_split (N d x p : ℝ) (hN : 0 < N) (hd : 0 < d) (hx : 0 < x) (hp : 0 < p) :
    (N * (x + d - p) ^ 2 + N * (x - d - p) ^ 2) / 2 - N * (x - p) ^ 2 = N * d ^ 2 := by
  ring

/-- The product of the In and Ga site fractions equals 1/4 minus the square of the departure of x from 1/2. -/
theorem site_fraction_product_eq_quarter_sub_sq (x : ℝ) (hx : 0 < x) :
    x * (1 - x) = 1 / 4 - (x - 1 / 2) ^ 2 := by
  ring

/-- The elastic energy per mole is the sum of a regular-solution term with interaction parameter −N, a term linear in x and a constant. -/
theorem elastic_energy_eq_regular_solution_term_add_linear (N x p : ℝ) (hN : 0 < N) (hx : 0 < x) (hp : 0 < p) :
    N * (x - p) ^ 2 = (-N) * x * (1 - x) + N * (1 - 2 * p) * x + N * p ^ 2 := by
  ring

end ElasticEnergyOfACoherentIn
